import Mathlib

/-!
# Atom counts of a truncated octahedral fcc particle

A particle is a perfect fcc crystal in the shape of a regular truncated octahedron, with six square (100) faces and eight hexagonal (111) faces. Every edge holds m atoms, both ends included, and v = m − 1 is the number of interatomic spacings along an edge. Surface atoms are those with fewer than twelve nearest neighbours, and Sm is their number. They fall into three classes that do not overlap: Tm terrace atoms, which lie inside the square and hexagonal faces; Em edge atoms, which lie between the ends of the 36 edges; and 24 corner atoms. The polynomials for these counts and for the total number of atoms are taken as given.
-/

open Real

namespace AtomCountsOfATruncatedOctahedral

/-- With m = v + 1 atoms per edge, the total number of atoms 16m³ − 33m² + 24m − 6 equals 16v³ + 15v² + 6v + 1. -/
theorem total_atom_count_in_edge_spacings (v : ℝ) (hv : 0 < v) :
    16 * (v + 1) ^ 3 - 33 * (v + 1) ^ 2 + 24 * (v + 1) - 6 = 16 * v ^ 3 + 15 * v ^ 2 + 6 * v + 1 := by
  ring

/-- The numbers of terrace atoms, edge atoms and the 24 corner atoms add up to the number of surface atoms, 30m² − 60m + 32. -/
theorem terrace_edge_corner_sum_eq_surface_count (m Em Sm Tm : ℝ) (hm : 0 < m) (eEm : Em = 36 * (m - 2))
    (eSm : Sm = 30 * m ^ 2 - 60 * m + 32)
    (eTm : Tm = 6 * (m - 2) ^ 2 + 8 * (3 * m ^ 2 - 9 * m + 7)) :
    Tm + Em + 24 = Sm := by
  subst eTm eSm eEm
  ring

/-- With m = v + 1 atoms per edge, the number of surface atoms 30m² − 60m + 32 equals 30v² + 2. -/
theorem surface_atom_count_in_edge_spacings (v : ℝ) (hv : 0 < v) :
    30 * (v + 1) ^ 2 - 60 * (v + 1) + 32 = 30 * v ^ 2 + 2 := by
  ring

/-- The terrace atoms of the six square faces, 6(m − 2)², and of the eight hexagonal faces, 8(3m² − 9m + 7), together number 30m² − 96m + 80. -/
theorem terrace_atom_count_expanded (m Tm : ℝ) (hm : 0 < m) (eTm : Tm = 6 * (m - 2) ^ 2 + 8 * (3 * m ^ 2 - 9 * m + 7)) :
    Tm = 30 * m ^ 2 - 96 * m + 80 := by
  subst eTm
  ring

end AtomCountsOfATruncatedOctahedral
